import Mathlib

/-!
# Overdamped Josephson junction with thermal noise: passage-time integrand and leading-order supercurrent

An overdamped Josephson junction has a classical phase, zero capacitance, a sinusoidal current–phase relation with critical current Jc, and a resistance Rr with Gaussian white noise at temperature T. At bias current I, set u = ħ·Jc/(2e·k_B·T) and nu = ħ·I/(2e·k_B·T). The phase x diffuses in the washboard potential U(x) = −nu·x − u·cos x, in units of k_B·T. The mean time for a 2π phase advance is a double integral of K(x, y) = exp(U(x) − U(x − y)), where y is a backward phase displacement.

For a voltage source Vb in series with Rr and the junction, I = Vb/Rr. With the thermal voltage Vt = 2e·k_B·T·Rr/ħ, one has u = Jc·Rr/Vt and nu = Vb/Vt. The mean supercurrent to leading order in small u, Jc·u·nu/(2(1 + nu²)), is taken as given. All variables in the theorems are positive.
-/

open Real

namespace OverdampedJosephsonJunctionWithThermalNoise

/-- The passage-time integrand K(x, y) = exp(−nu·y − u·cos x + u·cos(x − y)) satisfies ∂K/∂x + (nu − u·sin x)·K = −∂K/∂y, where nu − u·sin x is the drift of the phase. -/
theorem passage_time_integrand_derivative_identity (x y u nu : ℝ) (hx : 0 < x) (hy : 0 < y) (hu : 0 < u) (hnu : 0 < nu) :
    deriv (fun x ↦ exp ((-nu) * y - u * cos x + u * cos (x - y))) x + (nu - u * sin x) * exp ((-nu) * y - u * cos x + u * cos (x - y)) = -deriv (fun y ↦ exp ((-nu) * y - u * cos x + u * cos (x - y))) y := by
  have hder1 : HasDerivAt (fun x ↦ exp ((-nu) * y - u * cos x + u * cos (x - y))) _ x :=
    ((((hasDerivAt_id' _).cos.const_mul u).const_sub ((-nu) * y)).fun_add (((hasDerivAt_id' _).sub_const y).cos.const_mul u)).exp
  have hder2 : HasDerivAt (fun y ↦ exp ((-nu) * y - u * cos x + u * cos (x - y))) _ y :=
    ((((hasDerivAt_id' _).const_mul (-nu)).sub_const (u * cos x)).fun_add (((hasDerivAt_id' _).const_sub x).cos.const_mul u)).exp
  rw [hder1.deriv, hder2.deriv]
  ring

/-- With u = Jc·Rr/Vt and nu = Vb/Vt, the leading-order supercurrent expression Jc·u·nu/(2(1 + nu²)) equals (Jc²·Rr/2)·Vb/(Vb² + Vt²). -/
theorem leading_order_supercurrent_in_terms_of_bias_voltage (Jc Rr Vt Vb : ℝ) (hJc : 0 < Jc) (hRr : 0 < Rr) (hVt : 0 < Vt) (hVb : 0 < Vb) :
    Jc * (Jc * Rr / Vt) * (Vb / Vt) / (2 * (1 + (Vb / Vt) ^ 2)) = Jc ^ 2 * Rr / 2 * Vb / (Vb ^ 2 + Vt ^ 2) := by
  field_simp
  ring

end OverdampedJosephsonJunctionWithThermalNoise
